import Mathlib

/-!
# Direct and exchange residues of the second-order self-energy

Electrons in a closed-shell system are described with real Hartree–Fock orbitals. Take an orbital p, an occupied orbital i and two different empty orbitals a, b. Xs = (pa|ib) and Ys = (pb|ia) are Coulomb integrals in chemists' notation, assumed positive. The two orderings of a and b share one pole of the diagonal second-order self-energy Σ_pp. Summed over spin, its direct residue is ρᵈ = 2(Xs² + Ys²) and its exchange residue is ρˣ = −2·Xs·Ys.

The last theorem concerns a Green's function with two poles, G = wv/(y − Ev) + (1 − wv)/(y − Ev − Ds). Here y = −ys is the frequency measured from the orbital energy. Ev is the position of the first pole on this scale, wv its weight, and Ds the distance to the second pole. Dyson's equation gives the self-energy Σ = y − 1/G.
-/

open Real

namespace DirectAndExchangeResiduesOfThe

/-- For equal spins, the direct minus exchange products of the two orderings of a and b add up to the square (Xs − Ys)². -/
theorem equal_spin_residue_is_square (Xs Ys : ℝ) (hXs : 0 < Xs) (hYs : 0 < Ys) :
    Xs * (Xs - Ys) + Ys * (Ys - Xs) = (Xs - Ys) ^ 2 := by
  ring

/-- The spin-summed direct and exchange terms of the two orderings of a and b add up to the opposite-spin part Xs² + Ys² plus the equal-spin part (Xs − Ys)². -/
theorem total_residue_splits_into_opposite_and_equal_spin_parts (Xs Ys : ℝ) (hXs : 0 < Xs) (hYs : 0 < Ys) :
    Xs * (2 * Xs - Ys) + Ys * (2 * Ys - Xs) = Xs ^ 2 + Ys ^ 2 + (Xs - Ys) ^ 2 := by
  ring

/-- Half the direct residue plus the exchange residue, ρᵈ/2 + ρˣ, equals (Xs − Ys)². -/
theorem half_direct_plus_exchange_residue_is_square (Xs Ys : ℝ) (hXs : 0 < Xs) (hYs : 0 < Ys) :
    Xs ^ 2 + Ys ^ 2 - 2 * Xs * Ys = (Xs - Ys) ^ 2 := by
  ring

/-- Half the direct residue minus the exchange residue, ρᵈ/2 − ρˣ, equals (Xs + Ys)². -/
theorem half_direct_minus_exchange_residue_is_square (Xs Ys : ℝ) (hXs : 0 < Xs) (hYs : 0 < Ys) :
    Xs ^ 2 + Ys ^ 2 + 2 * Xs * Ys = (Xs + Ys) ^ 2 := by
  ring

/-- For positive ys, Ds, Ev and wv, and with G and all denominators nonzero, y − 1/G at y = −ys equals the constant Ev + (1 − wv)·Ds plus a single pole term at Ev + wv·Ds with residue wv·(1 − wv)·Ds². -/
theorem two_pole_green_function_gives_one_pole_self_energy (ys Ds Ev wv : ℝ) (hys : 0 < ys) (hDs : 0 < Ds) (hEv : 0 < Ev) (hwv : 0 < wv)
    (hne : wv / ((-ys) - Ev) + (1 - wv) / ((-ys) - Ev - Ds) ≠ 0) (hne1 : (-ys) - Ev ≠ 0)
    (hne2 : (-ys) - Ev - Ds ≠ 0) (hne3 : (-ys) - Ev - wv * Ds ≠ 0) :
    (-ys) - 1 / (wv / ((-ys) - Ev) + (1 - wv) / ((-ys) - Ev - Ds)) = Ev + (1 - wv) * Ds + wv * (1 - wv) * Ds ^ 2 / ((-ys) - Ev - wv * Ds) := by
  grind

end DirectAndExchangeResiduesOfThe
